import Mathlib

/-!
# Spin current profile and width scaling of a magnetoelectric spin-orbit readout

A magnet injects a spin current Iss (in charge units) uniformly through a square junction of side ws into a layer of thickness ts and spin diffusion length ls. The injected spin current density is js = Iss/ws². Spin diffuses steadily along the depth z, and the far face blocks it. The bulk inverse spin Hall effect (spin Hall angle th) and the interfacial inverse Rashba–Edelstein effect (conversion length li) convert spin current into charge current, additively and to first order.

The theorems take two expressions from this model as given: the spin current density relative to js, sinh((ts − z)/ls)/sinh(ts/ls), and the short-circuit current between contacts on opposite side faces, I_c = Iss·(li + th·ls·tanh(ts/(2·ls)))/ws. All parameters are taken positive.
-/

open Real

namespace SpinCurrentProfileAndWidthScaling

/-- At the injection face z = 0, the spin current density relative to its injected value equals 1. -/
theorem spin_current_profile_eq_one_at_injection_face (ts ls : ℝ) (hts : 0 < ts) (hls : 0 < ls) :
    sinh ((ts - 0) / ls) / sinh (ts / ls) = 1 := by
  field_simp
  ring

/-- At the far face z = ts, the spin current profile is zero. -/
theorem spin_current_profile_vanishes_at_far_face (ts ls : ℝ) (hts : 0 < ts) (hls : 0 < ls) :
    sinh ((ts - ts) / ls) / sinh (ts / ls) = 0 := by
  norm_num

/-- At fixed injected spin current Iss, the short-circuit current with both bulk and interface conversion satisfies ws·dI_c/dws = −I_c. -/
theorem width_times_deriv_short_circuit_current_eq_neg_current (ts ls ws th li Iss : ℝ) (hts : 0 < ts) (hls : 0 < ls) (hws : 0 < ws) (hth : 0 < th)
    (hli : 0 < li) (hIss : 0 < Iss) :
    ws * deriv (fun ws ↦ Iss * (li + th * ls * tanh (ts / (2 * ls))) / ws) ws = (-Iss) * (li + th * ls * tanh (ts / (2 * ls))) / ws := by
  have hder : HasDerivAt (fun ws ↦ Iss * (li + th * ls * tanh (ts / (2 * ls))) / ws) _ ws :=
    (hasDerivAt_const _ (Iss * (li + th * ls * tanh (ts / (2 * ls))))).fun_div (hasDerivAt_id' _) (by positivity)
  rw [hder.deriv]
  field_simp
  ring

/-- With Iss = js·ws², the interface term Iss·li/ws of the short-circuit current equals li·js·ws, so it is proportional to the width at fixed injected density js. -/
theorem interface_current_proportional_to_width_at_fixed_density (ws js li : ℝ) (hws : 0 < ws) (hjs : 0 < js) (hli : 0 < li) :
    js * ws ^ 2 * li / ws = li * js * ws := by
  field_simp

end SpinCurrentProfileAndWidthScaling
